import Mathlib

/-!
# Overlay from first-order diffraction: a phase ambiguity and the removal of unequal detector gains

A mirror-symmetric resist grating lies above a mirror-symmetric silicon grating of the same pitch P, displaced by the overlay X plus a programmed bias s. At normal incidence and in single scattering, order m = ±1 has intensity a² + b² + 2ab·cos(β + mΘ). Here a and b are the moduli of the resist and silicon amplitudes, β is the silicon phase minus the resist phase, and Θ = 2π(X + s)/P. In the first theorem, yB is β and yT is Θ.

In the second theorem, u1 and u2 are the true intensities of orders +1 and −1, and ye is the gain error: their detectors have gains 1 + ye and 1 − ye, respectively. Turning the wafer half a turn about its normal exchanges the orders between the detectors while the gains stay fixed. The recorded asymmetry is the first detector's reading minus the second's.
-/

open Real

namespace OverlayFromFirstOrderDiffractionA

/-- The interference factor cos(β − Θ) of order −1 is unchanged when π is added to both the relative phase β and the displacement phase Θ. -/
theorem minus_first_order_cosine_unchanged_by_pi_shift_of_both_phases (yB yT : ℝ) :
    cos (yB + π - (yT + π)) = cos (yB - yT) := by
  ring

/-- For a positive gain error ye, half the difference between the asymmetries recorded before and after the half turn equals the true asymmetry u1 − u2. -/
theorem half_turn_half_difference_cancels_gain_error (u1 u2 ye : ℝ) (hye : 0 < ye) :
    ((1 + ye) * u1 - (1 - ye) * u2 - ((1 + ye) * u2 - (1 - ye) * u1)) / 2 = u1 - u2 := by
  ring

end OverlayFromFirstOrderDiffractionA
